import Mathlib

/-!
# Emissivity error of a single-wavelength pyrometer

A pyrometer infers the temperature T of a substrate from its thermal radiance at one vacuum wavelength λ. The radiance temperature is that of a blackbody with the same radiance at λ, and c₂ = hc/k is the second radiation constant.

In the first theorem, th is the radiance temperature, z the emissivity used in the evaluation, and w = λ/c₂. The Wien limit is assumed, where the inferred temperature is T = 1/(1/th + w ln z).

In the second theorem, w = λT/c₂ is dimensionless. Planck's law is taken without the Wien limit. For a small emissivity error at fixed measured radiance, the relative temperature error is then −w(1 − exp(−1/w)) times the relative emissivity error. The theorem concerns the magnitude of this factor, w(1 − exp(−1/w)).
-/

open Real

namespace EmissivityErrorOfASingleWavelength

/-- At fixed radiance temperature, the derivative of the inferred temperature T with respect to the emissivity z is −wT²/z. -/
theorem deriv_inferred_temperature_wrt_emissivity (w z th : ℝ) (hw : 0 < w) (hz : 0 < z) (hth : 0 < th) (hne : 1 / th + w * log z ≠ 0) :
    deriv (fun z ↦ 1 / (1 / th + w * log z)) z = (-w) * (1 / (1 / th + w * log z)) ^ 2 / z := by
  have hder : HasDerivAt (fun z ↦ 1 / (1 / th + w * log z)) _ z :=
    (hasDerivAt_const _ 1).fun_div ((((hasDerivAt_id' _).log (by positivity)).const_mul w).const_add (1 / th)) hne
  rw [hder.deriv]
  field_simp
  ring

/-- The derivative of the error factor w(1 − exp(−1/w)) with respect to w is 1 − (1 + 1/w) exp(−1/w). -/
theorem deriv_planck_error_factor (w : ℝ) (hw : 0 < w) :
    deriv (fun w ↦ w * (1 - exp ((-1) / w))) w = 1 - (1 + 1 / w) * exp ((-1) / w) := by
  have hder : HasDerivAt (fun w ↦ w * (1 - exp ((-1) / w))) _ w :=
    (hasDerivAt_id' _).fun_mul (((hasDerivAt_const _ (-1)).fun_div (hasDerivAt_id' _) (by positivity)).exp.const_sub 1)
  rw [hder.deriv]
  field_simp
  ring

end EmissivityErrorOfASingleWavelength
